import Mathlib

/-!
# Straight-line fit to three 1/C² readings of a Pt contact on n-GaN

The small-signal capacitance C of a Pt contact on n-type GaN is read at three equally spaced biases V = 0, −D and −2D, where V is the bias of the metal relative to the semiconductor bulk and D > 0 is the spacing. The corresponding values of 1/C² are a1, a2 and a3. They are fitted by the straight line 1/C² = mm − sl·(V + D), so mm is the line's value at the middle bias V = −D, and sl is minus its slope with respect to V. The residuals are the readings of 1/C² minus the line's values at the same biases.
-/

open Real

namespace StraightLineFitToThreeC

/-- At fixed sl, the derivative of the sum of squared residuals with respect to mm is zero when mm is the mean of the three values of 1/C². -/
theorem deriv_sum_sq_residuals_wrt_mid_value_zero_at_mean (a1 a2 a3 sl D : ℝ) (ha1 : 0 < a1) (ha2 : 0 < a2) (ha3 : 0 < a3) (hsl : 0 < sl)
    (hD : 0 < D) :
    deriv (fun mm ↦ (a1 - mm + sl * D) ^ 2 + (a2 - mm) ^ 2 + (a3 - mm - sl * D) ^ 2) ((a1 + a2 + a3) / 3) = 0 := by
  have hder : HasDerivAt (fun mm ↦ (a1 - mm + sl * D) ^ 2 + (a2 - mm) ^ 2 + (a3 - mm - sl * D) ^ 2) _ ((a1 + a2 + a3) / 3) :=
    (((((hasDerivAt_id' _).const_sub a1).add_const (sl * D)).fun_pow 2).fun_add (((hasDerivAt_id' _).const_sub a2).fun_pow 2)).fun_add ((((hasDerivAt_id' _).const_sub a3).sub_const (sl * D)).fun_pow 2)
  rw [hder.deriv]
  ring

/-- At fixed mm, the derivative of the sum of squared residuals with respect to sl is zero when sl is the difference a3 − a1 of the outer values of 1/C² divided by 2D. -/
theorem deriv_sum_sq_residuals_wrt_neg_slope_zero_at_end_difference (a1 a2 a3 mm D : ℝ) (ha1 : 0 < a1) (ha2 : 0 < a2) (ha3 : 0 < a3) (hmm : 0 < mm)
    (hD : 0 < D) :
    deriv (fun sl ↦ (a1 - mm + sl * D) ^ 2 + (a2 - mm) ^ 2 + (a3 - mm - sl * D) ^ 2) ((a3 - a1) / (2 * D)) = 0 := by
  have hder : HasDerivAt (fun sl ↦ (a1 - mm + sl * D) ^ 2 + (a2 - mm) ^ 2 + (a3 - mm - sl * D) ^ 2) _ ((a3 - a1) / (2 * D)) :=
    (((((hasDerivAt_id' _).mul_const D).const_add (a1 - mm)).fun_pow 2).add_const ((a2 - mm) ^ 2)).fun_add ((((hasDerivAt_id' _).mul_const D).const_sub (a3 - mm)).fun_pow 2)
  rw [hder.deriv]
  field_simp
  ring

end StraightLineFitToThreeC
